import Mathlib

/-!
# Linear curve crossing: diagonal terms in the scaled momentum

Two linear diabatic potentials E_X − f1·x and E_X − f2·x cross at x = 0, with forces f1, f2 and constant coupling v0. The motion has one coordinate and reduced mass ms; hb is ħ, and en = E − E_X is the energy above the crossing. In the momentum representation the amplitudes obey first-order equations whose diagonal terms, in iħ d/dp, are T/f1 and T/f2, with T = p²/(2·ms) − en. The momentum is written p = p0·t, where t is the dimensionless momentum (not time), p0 = hb·F/v0 and F = √(f1·f2). Passing to i d/dt multiplies the diagonal terms by p0/hb. The two crossing parameters are a² = hb²·F·(f1 − f2)/(16·ms·v0³) and b² = en·(f1 − f2)/(2·F·v0). The quantities hb, f1, f2, ms, v0, en and t are taken positive, so the slopes have the same sign.
-/

open Real

namespace LinearCurveCrossingDiagonalTermsIn

/-- For positive forces, the mean of the diagonal terms T/f1 and T/f2 at p = p0·t, multiplied by p0/hb, equals hb²·F·(f1 + f2)·t²/(4·ms·v0³) − en·(f1 + f2)/(2·F·v0). -/
theorem scaled_mean_of_diagonal_terms (hb f1 f2 ms v0 en t p0 : ℝ) (hhb : 0 < hb) (hf1 : 0 < f1) (hf2 : 0 < f2) (hms : 0 < ms)
    (hv0 : 0 < v0) (hen : 0 < en) (ht : 0 < t) (ep0 : p0 = hb * √(f1 * f2) / v0) :
    p0 / hb / 2 * (1 / f1 + 1 / f2) * ((p0 * t) ^ 2 / (2 * ms) - en) = 4 * hb ^ 2 * √(f1 * f2) * (f1 + f2) / (16 * ms * v0 ^ 3) * t ^ 2 - en * (f1 + f2) / (2 * √(f1 * f2) * v0) := by
  subst ep0
  field_simp
  rw [Real.sq_sqrt (by positivity)]
  ring

/-- For positive forces, half the difference T/f1 − T/f2 of the diagonal terms at p = p0·t, multiplied by p0/hb, equals b² − 4a²t². -/
theorem scaled_half_difference_of_diagonal_terms (hb f1 f2 ms v0 en t p0 : ℝ) (hhb : 0 < hb) (hf1 : 0 < f1) (hf2 : 0 < f2) (hms : 0 < ms)
    (hv0 : 0 < v0) (hen : 0 < en) (ht : 0 < t) (ep0 : p0 = hb * √(f1 * f2) / v0) :
    p0 / hb / 2 * (1 / f1 - 1 / f2) * ((p0 * t) ^ 2 / (2 * ms) - en) = en * (f1 - f2) / (2 * √(f1 * f2) * v0) - 4 * hb ^ 2 * √(f1 * f2) * (f1 - f2) / (16 * ms * v0 ^ 3) * t ^ 2 := by
  subst ep0
  field_simp
  rw [Real.sq_sqrt (by positivity)]
  ring

end LinearCurveCrossingDiagonalTermsIn
